import Mathlib

/-!
# Resonance width and absorbed power in a collisional plasma ramp

A quasistatic field of angular frequency ω points along a plasma's density gradient and depends on x alone. The electrons are cold, respond linearly and have uniform collision frequency ν; the ions are immobile. The electron density is n_c(1 + u), with n_c the critical density, L the scale length and u = x/L running from −1 to 1.

In the theorems, d = ν/ω > 0, and log is the natural logarithm. The Drude permittivity is (−u + i·d)/(1 + i·d). With uniform displacement and edge amplitude E₀, the squared field amplitude is |E|² = E₀²(1 + d²)/(u² + d²), which peaks at u = 0. The power absorbed per area is S = ε₀ωLE₀²·arctan(1/d). These expressions are taken as premises. At fixed ω, L and E₀, ∂ln S/∂ln ν equals d times the derivative of ln arctan(1/d) with respect to d.
-/

open Real

namespace ResonanceWidthAndAbsorbedPowerIn

/-- The normalized squared field amplitude (1 + d²)/(u² + d²) at u = d is half its value at the critical density, u = 0. -/
theorem squared_field_at_u_eq_d_is_half_peak (d : ℝ) (hd : 0 < d) (hne : 0 ^ 2 + d ^ 2 ≠ 0) :
    (1 + d ^ 2) / (d ^ 2 + d ^ 2) = (1 + d ^ 2) / (0 ^ 2 + d ^ 2) / 2 := by
  ring

/-- For d > 0, the factor arctan(1/d) in the absorbed power has logarithmic sensitivity d·∂ln arctan(1/d)/∂d = −k/(1 + d²), where k = d/arctan(1/d). -/
theorem log_sensitivity_of_absorption_factor_to_collision_ratio (d : ℝ) (hd : 0 < d) :
    d * deriv (fun d ↦ log (arctan (1 / d))) d = (-(d / arctan (1 / d))) / (1 + d ^ 2) := by
  have hder : HasDerivAt (fun d ↦ log (arctan (1 / d))) _ d :=
    ((hasDerivAt_const _ 1).fun_div (hasDerivAt_id' _) (by positivity)).arctan.log (by positivity)
  rw [hder.deriv]
  field_simp
  ring

end ResonanceWidthAndAbsorbedPowerIn
